import Mathlib

/-!
# Spinodal and gel point in a condensing silica sol with a porogen

A silica sol condenses in a homogeneous mixture with an unreactive porogen of uniform chain length. Each silica unit has f condensable groups, which are equally reactive and react independently; clusters below the gel point contain no rings. The conversion y is the fraction of these groups that have reacted.

In the Flory-Huggins model, with existing clusters free to move but bonds fixed during a fluctuation, the spinodal is reached when the weight-average cluster size, counted in silica units, equals W = 1/[(1 − v)(2χ − 1/(Nv))]. Here v is the porogen volume fraction, N the volume of a porogen chain divided by that of a silica unit, and χ the interaction parameter per silica-unit volume, in units of kT. Temperature, v and χ stay constant. For W > 1, psym is the conversion at the spinodal.
-/

open Real

namespace SpinodalAndGelPointInA

/-- The reciprocal of the weight-average cluster size, (1 − (f − 1)y)/(1 + y), has the derivative −f/(1 + y)² with respect to the conversion y. -/
theorem deriv_inverse_weight_average_size_wrt_conversion (f y : ℝ) (hf : 0 < f) (hy : 0 < y) :
    deriv (fun y ↦ (1 - (f - 1) * y) / (1 + y)) y = (-f) / (1 + y) ^ 2 := by
  have hder : HasDerivAt (fun y ↦ (1 - (f - 1) * y) / (1 + y)) _ y :=
    (((hasDerivAt_id' _).const_mul (f - 1)).const_sub 1).fun_div ((hasDerivAt_id' _).const_add 1) (by positivity)
  rw [hder.deriv]
  ring

/-- At the conversion psym = (W − 1)/(1 + (f − 1)W), the expression for the weight-average cluster size equals W. -/
theorem weight_average_size_at_spinodal_conversion (W f psym : ℝ) (hW : 0 < W) (hf : 0 < f) (hne : 1 + (f - 1) * W ≠ 0)
    (hne1 : 1 - (f - 1) * psym ≠ 0) (epsym : psym = (W - 1) / (1 + (f - 1) * W)) :
    (1 + psym) / (1 - (f - 1) * psym) = W := by
  subst epsym
  grind

/-- The gel-point conversion 1/(f − 1) minus the spinodal conversion psym equals f/((f − 1)(1 + (f − 1)W)). -/
theorem gel_point_sub_spinodal_conversion (W f psym : ℝ) (hW : 0 < W) (hf : 0 < f) (hne : 1 + (f - 1) * W ≠ 0) (hne1 : f - 1 ≠ 0)
    (hne2 : (f - 1) * (1 + (f - 1) * W) ≠ 0) (epsym : psym = (W - 1) / (1 + (f - 1) * W)) :
    1 / (f - 1) - psym = f / ((f - 1) * (1 + (f - 1) * W)) := by
  subst epsym
  field_simp
  ring

end SpinodalAndGelPointInA
